import Mathlib

/-!
# Morlet wavelet transform of an X-ray absorption spectrum

An X-ray absorption spectrum is analysed in the photoelectron wavenumber k = √(2·em·en)/hh, where em is the electron mass, en the photon energy above the edge and hh the reduced Planck constant.

The model signal is a constant times exp(−(k − k0)²/(2·sg²))·exp(2i·Rs·k), with centre k0 and width sg. For a shell of neighbouring atoms with constant scattering phase, Rs is the shell distance; for the bump from double-electron excitation, Rs is replaced by 0.

The wavelet centred at k is exp(2i·rho·(k′ − k))·exp(−(k′ − k)²/(2·lam²)), where rho is the distance at which the transform is read and lam the window length in wavenumber. The transform integrates the signal times the conjugate wavelet over k′, with a prefactor proportional to 1/lam.

In the phase theorem kk is k; in the modulus theorem kk is k − k0 and v is lam².
-/

open Real

namespace MorletWaveletTransformOfAnX

/-- The derivative of the photoelectron wavenumber k with respect to the energy en above the edge is em/(hh²·k). -/
theorem deriv_wavenumber_wrt_energy (em en hh : ℝ) (hem : 0 < em) (hen : 0 < en) (hhh : 0 < hh) :
    deriv (fun en ↦ √(2 * em * en) / hh) en = em / (hh ^ 2 * (√(2 * em * en) / hh)) := by
  have hder : HasDerivAt (fun en ↦ √(2 * em * en) / hh) _ en :=
    (((hasDerivAt_id' _).const_mul (2 * em)).sqrt (by positivity)).div_const hh
  rw [hder.deriv]
  field_simp

/-- For the given phase of a shell's transform, the derivative with respect to the wavenumber kk exceeds the analysing frequency 2·rho by 2·(Rs − rho)·sg²/(sg² + lam²). -/
theorem local_frequency_sub_analysing_frequency (kk k0 lam rho sg Rs : ℝ) (hlam : 0 < lam) (hrho : 0 < rho) (hsg : 0 < sg) (hRs : 0 < Rs) :
    deriv (fun kk ↦ 2 * Rs * kk - 2 * (Rs - rho) * (kk - k0) * lam ^ 2 / (sg ^ 2 + lam ^ 2)) kk - 2 * rho = 2 * (Rs - rho) * sg ^ 2 / (sg ^ 2 + lam ^ 2) := by
  have hder : HasDerivAt (fun kk ↦ 2 * Rs * kk - 2 * (Rs - rho) * (kk - k0) * lam ^ 2 / (sg ^ 2 + lam ^ 2)) _ kk :=
    ((hasDerivAt_id' _).const_mul (2 * Rs)).fun_sub (((((hasDerivAt_id' _).sub_const k0).const_mul (2 * (Rs - rho))).mul_const (lam ^ 2)).div_const (sg ^ 2 + lam ^ 2))
  rw [hder.deriv]
  field_simp
  ring

/-- For the bump, the derivative of the given log modulus of the transform (constant terms omitted) with respect to the squared window length v is (kk² − κ²)/(2·(sg² + v)²). Here κ² = sg² + v + 4·rho²·sg⁴. -/
theorem deriv_log_modulus_wrt_sq_window_length (kk rho sg v : ℝ) (hrho : 0 < rho) (hsg : 0 < sg) (hv : 0 < v) :
    deriv (fun v ↦ (-log (sg ^ 2 + v)) / 2 - kk ^ 2 / (2 * (sg ^ 2 + v)) - 2 * rho ^ 2 * sg ^ 2 * v / (sg ^ 2 + v)) v = (kk ^ 2 - (sg ^ 2 + v + 4 * rho ^ 2 * sg ^ 4)) / (2 * (sg ^ 2 + v) ^ 2) := by
  have hder : HasDerivAt (fun v ↦ (-log (sg ^ 2 + v)) / 2 - kk ^ 2 / (2 * (sg ^ 2 + v)) - 2 * rho ^ 2 * sg ^ 2 * v / (sg ^ 2 + v)) _ v :=
    (((((hasDerivAt_id' _).const_add (sg ^ 2)).log (by positivity)).fun_neg.div_const 2).fun_sub ((hasDerivAt_const _ (kk ^ 2)).fun_div (((hasDerivAt_id' _).const_add (sg ^ 2)).const_mul 2) (by positivity))).fun_sub (((hasDerivAt_id' _).const_mul (2 * rho ^ 2 * sg ^ 2)).fun_div ((hasDerivAt_id' _).const_add (sg ^ 2)) (by positivity))
  rw [hder.deriv]
  field_simp
  ring

end MorletWaveletTransformOfAnX
